import Mathlib

/-!
# Fluctuations of an ideal-gas parcel: minimum work and pressure deviation

A parcel of N molecules of a classical ideal gas exchanges energy and volume with a reservoir at constant temperature T₀ and pressure P₀. Its equilibrium volume V₀ satisfies P₀V₀ = NkT₀, with k Boltzmann's constant. Its heat capacity at fixed volume is bNk, with b constant. The relative deviations of temperature and volume are x = ΔT/T₀ and y = ΔV/V₀, so P/P₀ = (1 + x)/(1 + y).

The minimum work needed to produce a deviation is R = ΔE − T₀ΔS + P₀ΔV, with energy change ΔE = bNkT₀x, entropy change ΔS = Nk[b log(1 + x) + log(1 + y)] and P₀ΔV = NkT₀y; log is the natural logarithm. The parameter t scales both deviations to tx and ty. The theorems assume x, y and b positive.
-/

open Real

namespace FluctuationsOfAnIdealGasParcel

/-- For deviations tx and ty, the derivative of R/(NkT₀) with respect to t at t = 0, added to x, equals x. That is, this derivative vanishes: the linear terms of the minimum work cancel. -/
theorem minimum_work_has_no_linear_term (x y b : ℝ) (hx : 0 < x) (hy : 0 < y) (hb : 0 < b) :
    deriv (fun t ↦ b * t * x - (b * log (1 + t * x) + log (1 + t * y)) + t * y) 0 + x = x := by
  have hder : HasDerivAt (fun t ↦ b * t * x - (b * log (1 + t * x) + log (1 + t * y)) + t * y) _ 0 :=
    ((((hasDerivAt_id' _).const_mul b).mul_const x).fun_sub ((((((hasDerivAt_id' _).mul_const x).const_add 1).log (by positivity)).const_mul b).fun_add ((((hasDerivAt_id' _).mul_const y).const_add 1).log (by positivity)))).fun_add ((hasDerivAt_id' _).mul_const y)
  rw [hder.deriv]
  ring

/-- The relative pressure deviation of the ideal gas, ΔP/P₀ = (1 + x)/(1 + y) − 1, equals (x − y)/(1 + y). -/
theorem relative_pressure_deviation_eq (x y : ℝ) (hx : 0 < x) (hy : 0 < y) :
    (1 + x) / (1 + y) - 1 = (x - y) / (1 + y) := by
  field_simp
  ring

end FluctuationsOfAnIdealGasParcel
